import Mathlib

/-!
# Ripple growth on a dissolving n-type silicon front with hole recombination

A thick n-type silicon slab dissolves in dilute HF. Holes injected uniformly at the back at a fixed flux diffuse quasi-statically through neutral, field-free silicon and are captured at the etched front, where each removes a fixed volume of silicon. The front carries a small ripple of wavenumber k, treated to first order in its amplitude.

L is the hole diffusion length, and ell is the hole diffusivity divided by the surface transfer velocity. With recombination, the ripple's disturbance of the hole density decays into the silicon as exp(−q·ζ), where ζ is the distance from the mean front and q = √(k² + 1/L²). The exponential growth rate of the ripple amplitude, divided by the front speed, is g0 without recombination and gth with it.
-/

open Real

namespace RippleGrowthOnADissolvingN

/-- The growth rate per unit front speed with recombination, gth, minus the one without, g0, equals (q − k + (ell/L²)(1 + ell·k)) / ((1 + ell·q)(1 + ell·k)). -/
theorem growth_per_front_speed_recombination_difference (k L ell g0 q gth : ℝ) (hk : 0 < k) (hL : 0 < L) (hell : 0 < ell)
    (eg0 : g0 = k / (1 + ell * k)) (eq : q = √(k ^ 2 + 1 / L ^ 2))
    (egth : gth = (q + ell / L ^ 2) / (1 + ell * q)) :
    gth - g0 = (q - k + ell / L ^ 2 * (1 + ell * k)) / ((1 + ell * q) * (1 + ell * k)) := by
  subst egth eq eg0
  field_simp
  ring

/-- If the term ell/L², which comes from the curvature of the flat-front hole profile, is left out of gth, the growth rate per unit front speed with recombination becomes q/(1 + ell·q). Its difference from g0 is then (q − k) / ((1 + ell·q)(1 + ell·k)). -/
theorem growth_per_front_speed_difference_without_curvature_term (k L ell g0 q : ℝ) (hk : 0 < k) (hL : 0 < L) (hell : 0 < ell)
    (eg0 : g0 = k / (1 + ell * k)) (eq : q = √(k ^ 2 + 1 / L ^ 2)) :
    q / (1 + ell * q) - g0 = (q - k) / ((1 + ell * q) * (1 + ell * k)) := by
  subst eq eg0
  field_simp
  ring

end RippleGrowthOnADissolvingN
